import Mathlib

/-!
# Phonon linewidth at high temperature: tangent intercept and local exponent

A phonon mode in a crystal is broadened by three-phonon processes: it decays into two phonons or absorbs one phonon to form another. The mode frequencies and the cubic coupling coefficients are held fixed as the temperature varies. At high temperature the half width at half maximum, as an angular frequency, is then approximated by g·t + d/t. Here t is the absolute temperature, g is the coefficient of the linear term, which comes from classical occupation of the partner modes, and d is the coefficient of 1/t in the first correction from Bose statistics. The theorems take this form of the width as given, with g, d and t positive, so the width lies above the linear law g·t.
-/

open Real

namespace PhononLinewidthAtHighTemperatureTangent

/-- The tangent to the linewidth curve g·t + d/t at temperature t, extended to zero temperature, meets the width axis at 2d/t. -/
theorem linewidth_tangent_intercept (g d t : ℝ) (hg : 0 < g) (hd : 0 < d) (ht : 0 < t) :
    g * t + d / t - t * deriv (fun t ↦ g * t + d / t) t = 2 * d / t := by
  have hder : HasDerivAt (fun t ↦ g * t + d / t) _ t :=
    ((hasDerivAt_id' _).const_mul g).fun_add ((hasDerivAt_const _ d).fun_div (hasDerivAt_id' _) (by positivity))
  rw [hder.deriv]
  field_simp
  ring

/-- The local power-law exponent of the linewidth, d ln(width)/d ln(temperature), equals (1 − δ)/(1 + δ), where δ = d/(g·t²) is the ratio of the correction d/t to the linear term g·t. -/
theorem linewidth_local_exponent (g d t : ℝ) (hg : 0 < g) (hd : 0 < d) (ht : 0 < t) :
    t * deriv (fun t ↦ g * t + d / t) t / (g * t + d / t) = (1 - d / (g * t ^ 2)) / (1 + d / (g * t ^ 2)) := by
  have hder : HasDerivAt (fun t ↦ g * t + d / t) _ t :=
    ((hasDerivAt_id' _).const_mul g).fun_add ((hasDerivAt_const _ d).fun_div (hasDerivAt_id' _) (by positivity))
  rw [hder.deriv]
  field_simp
  ring

end PhononLinewidthAtHighTemperatureTangent
